import Mathlib

/-!
# Band-edge slope in a counter-doped silicon cap on n-type silicon

A p-type silicon cap lies between a metal and n-type silicon. The cap is fully depleted, and the n-type silicon is depleted next to the cap and field-free beyond. Dopants are uniform and fully ionised, the permittivity is the same in both layers, and there is no sheet charge between them. The conduction band edge E_C, an electron energy, follows the electrostatic potential.

x is the distance from the metal interface into the semiconductor, a the thickness of the cap, and w the thickness of the depleted n-type layer, measured from x = a. Na is the net acceptor density of the cap, Nd the net donor density of the n-type silicon, q the elementary charge, and ep the absolute permittivity. The slope of the band edge is dE_C/dx.
-/

open Real

namespace BandEdgeSlopeInACounter

/-- The expression −q²·Nd·(a + w − x)/ep for the band-edge slope in the depleted n-type silicon has the derivative q²·Nd/ep with respect to x. -/
theorem deriv_band_edge_slope_in_depleted_n_layer (x a w Nd q ep : ℝ) (hx : 0 < x) (ha : 0 < a) (hw : 0 < w) (hNd : 0 < Nd) (hq : 0 < q)
    (hep : 0 < ep) :
    deriv (fun x ↦ (-q ^ 2) * Nd * (a + w - x) / ep) x = q ^ 2 * Nd / ep := by
  have hder : HasDerivAt (fun x ↦ (-q ^ 2) * Nd * (a + w - x) / ep) _ x :=
    (((hasDerivAt_id' _).const_sub (a + w)).const_mul ((-q ^ 2) * Nd)).div_const ep
  rw [hder.deriv]
  ring

/-- The expression q²·(Na·(a − x) − Nd·w)/ep for the band-edge slope in the cap has the derivative −q²·Na/ep with respect to x. -/
theorem deriv_band_edge_slope_in_cap (x a w Na Nd q ep : ℝ) (hx : 0 < x) (ha : 0 < a) (hw : 0 < w) (hNa : 0 < Na)
    (hNd : 0 < Nd) (hq : 0 < q) (hep : 0 < ep) :
    deriv (fun x ↦ q ^ 2 * (Na * (a - x) - Nd * w) / ep) x = (-q ^ 2) * Na / ep := by
  have hder : HasDerivAt (fun x ↦ q ^ 2 * (Na * (a - x) - Nd * w) / ep) _ x :=
    (((((hasDerivAt_id' _).const_sub a).const_mul Na).sub_const (Nd * w)).const_mul (q ^ 2)).div_const ep
  rw [hder.deriv]
  ring

/-- At x = a, the boundary between the cap and the n-type silicon, the slope expressions of the two layers have the same value. -/
theorem band_edge_slopes_agree_at_cap_boundary (a w Na Nd q ep : ℝ) (ha : 0 < a) (hw : 0 < w) (hNa : 0 < Na) (hNd : 0 < Nd) (hq : 0 < q)
    (hep : 0 < ep) :
    q ^ 2 * (Na * (a - a) - Nd * w) / ep = (-q ^ 2) * Nd * (a + w - a) / ep := by
  ring

end BandEdgeSlopeInACounter
